import Mathlib

/-!
# Electron transmission through a potential step in graphene

An electron in graphene meets an abrupt potential step. The motion is ballistic and stays in one valley, the Dirac velocity is the same on both sides, the wavevector component along the step is conserved, and the spinor is continuous. The transmission probability is then

T = 2 cos x √(1 − y² sin² x) / (1 + cos x √(1 − y² sin² x) − y sin² x).

Here x is the angle of the incident group velocity to the step normal, and y = ε₁/ε₂ is the ratio of the electron's energies before (ε₁) and after (ε₂) the step, each measured from the local Dirac point. The square root is the cosine of the transmitted velocity angle. The value y = 0 stands for the limit of unlimited ε₂ at fixed ε₁.
-/

open Real

namespace ElectronTransmissionThroughAPotentialStep

/-- At normal incidence, the transmission probability is 1 for every positive energy ratio y. -/
theorem transmission_eq_one_at_normal_incidence (y : ℝ) (hy : 0 < y) (hne : 1 + cos 0 * √(1 - y ^ 2 * (sin 0) ^ 2) - y * (sin 0) ^ 2 ≠ 0) :
    2 * cos 0 * √(1 - y ^ 2 * (sin 0) ^ 2) / (1 + cos 0 * √(1 - y ^ 2 * (sin 0) ^ 2) - y * (sin 0) ^ 2) = 1 := by
  norm_num

/-- For an energy ratio of zero, the transmission probability at a positive angle of incidence x is 2 cos x / (1 + cos x), provided that the denominator is not zero. -/
theorem transmission_at_zero_energy_ratio (x : ℝ) (hx : 0 < x) (hne : 1 + cos x * √(1 - 0 ^ 2 * (sin x) ^ 2) - 0 * (sin x) ^ 2 ≠ 0)
    (hne1 : 1 + cos x ≠ 0) :
    2 * cos x * √(1 - 0 ^ 2 * (sin x) ^ 2) / (1 + cos x * √(1 - 0 ^ 2 * (sin x) ^ 2) - 0 * (sin x) ^ 2) = 2 * cos x / (1 + cos x) := by
  norm_num

end ElectronTransmissionThroughAPotentialStep
